import Mathlib

/-!
# Slopes of the involute etch front behind a polymer skin in cyclic silicon etching

A long silicon trench is etched in cycles. Each cycle coats the silicon with a thin, impermeable skin, strips it from the floor only, and etches isotropically through a distance r. The skin stays in place. The coordinate x runs sideways from the mask edge, positive under the mask; z is the depth.

From the second step on, the etch creeps behind the skin on the quarter circle of radius r left by the previous step. The shortest path follows this circle through an angle t (radians, from the downward vertical) and continues along the tangent for the remaining length r(1 − t). For 0 ≤ t ≤ 1 its end traces an involute, the upper part of a wall scallop:

x/r = sin t + (1 − t) cos t,
(z − z₀)/r = cos t − (1 − t) sin t,

where z₀ is the depth of the circle's centre.
-/

open Real

namespace SlopesOfTheInvoluteEtchFront

/-- For t > 0, the derivative with respect to t of sin t + (1 − t) cos t, the involute's lateral coordinate in units of r, is −(1 − t) sin t. -/
theorem involute_lateral_coordinate_derivative (t : ℝ) (ht : 0 < t) :
    deriv (fun t ↦ sin t + (1 - t) * cos t) t = (-(1 - t)) * sin t := by
  have hder : HasDerivAt (fun t ↦ sin t + (1 - t) * cos t) _ t :=
    (hasDerivAt_id' _).sin.fun_add (((hasDerivAt_id' _).const_sub 1).fun_mul (hasDerivAt_id' _).cos)
  rw [hder.deriv]
  ring

/-- For t > 0, the derivative with respect to t of cos t − (1 − t) sin t, the involute's depth below the circle's centre in units of r, is −(1 − t) cos t. -/
theorem involute_depth_coordinate_derivative (t : ℝ) (ht : 0 < t) :
    deriv (fun t ↦ cos t - (1 - t) * sin t) t = (-(1 - t)) * cos t := by
  have hder : HasDerivAt (fun t ↦ cos t - (1 - t) * sin t) _ t :=
    (hasDerivAt_id' _).cos.fun_sub (((hasDerivAt_id' _).const_sub 1).fun_mul (hasDerivAt_id' _).sin)
  rw [hder.deriv]
  ring

end SlopesOfTheInvoluteEtchFront
